import Mathlib

/-!
# Algebraic steps in the Davis wire-length distribution

The Davis wire-length distribution for a square array of logic gates, Ls per side, multiplies wires per gate pair, derived from Rent's rule (n gates have k·n^p terminals), by the number M of pairs at a given Manhattan distance. This distance, in gate pitches, is mi on the lattice and x in the continuum approximation, where M = x³/3−2·Ls·x²+2·Ls²·x for x≤Ls and M = (2·Ls−x)³/3 for Ls≤x≤2·Ls.

For disjoint blocks A, B, C and everything else O, wAB, wAC, wBC, wAO, wBO, wCO are the expected numbers of wires joining the two named parts; T counts wires leaving a block or union.

The symbol ss has two meanings. In the large-distance correction it is the Rent exponent p. In the moment integral Z(ss) = ∫M·x^(ss−4)dx, from 1 to 2·Ls, it is 2p for normalisation and 2p+1 for total length.
-/

open Real

namespace AlgebraicStepsInTheDavisWire

/-- With each terminal count written as a sum of wire counts between parts, [T(AB) + T(BC) − T(B) − T(ABC)]/2 equals wAC, the number of wires between A and C. -/
theorem wires_between_blocks_from_terminal_counts (wAB wAC wBC wAO wBO wCO : ℝ) (hwAB : 0 < wAB) (hwAC : 0 < wAC) (hwBC : 0 < wBC)
    (hwAO : 0 < wAO) (hwBO : 0 < wBO) (hwCO : 0 < wCO) :
    (wAC + wAO + wBC + wBO + (wAB + wAC + wBO + wCO) - (wAB + wBC + wBO) - (wAO + wBO + wCO)) / 2 = wAC := by
  ring

/-- With ss the Rent exponent, the two contributions (ss − 2)/2 and (ss − 2)(ss − 3)/6 to the coefficient of the relative inverse-square-distance correction to the wires per pair add up to −ss(2 − ss)/6. -/
theorem large_distance_correction_terms_combine (ss : ℝ) (hss : 0 < ss) :
    (ss - 2) / 2 + (ss - 2) * (ss - 3) / 6 = (-ss) * (2 - ss) / 6 := by
  ring

/-- In the lattice count of gate pairs, the expressions mi²(mi − 1)/2 and (mi − 1)mi(2·mi − 1)/6, which are the closed forms of the sums of mi·j and j² over 0 ≤ j < mi, differ by (mi³ − mi)/6. -/
theorem pair_count_power_sums_combine (mi : ℝ) (hmi : 0 < mi) :
    mi ^ 2 * (mi - 1) / 2 - (mi - 1) * mi * (2 * mi - 1) / 6 = (mi ^ 3 - mi) / 6 := by
  ring

/-- The short-distance branch of the continuum pair count M has the value Ls³/3 at x = Ls. -/
theorem short_distance_pair_count_at_side_length (Ls : ℝ) (hLs : 0 < Ls) :
    Ls ^ 3 / 3 - 2 * Ls * Ls ^ 2 + 2 * Ls ^ 2 * Ls = Ls ^ 3 / 3 := by
  ring

/-- The long-distance branch (2·Ls − x)³/3 of the continuum pair count has derivative −Ls² with respect to the distance x at x = Ls. -/
theorem long_distance_pair_count_slope_at_side_length (Ls : ℝ) (hLs : 0 < Ls) :
    deriv (fun x ↦ (2 * Ls - x) ^ 3 / 3) Ls = -Ls ^ 2 := by
  have hder : HasDerivAt (fun x ↦ (2 * Ls - x) ^ 3 / 3) _ Ls :=
    (((hasDerivAt_id' _).const_sub (2 * Ls)).fun_pow 3).div_const 3
  rw [hder.deriv]
  ring

/-- The short-distance branch of the continuum pair count equals 2·Ls²·x times the edge factor 1 − x/Ls + x²/(6·Ls²). -/
theorem short_distance_pair_count_factorisation (x Ls : ℝ) (hx : 0 < x) (hLs : 0 < Ls) :
    x ^ 3 / 3 - 2 * Ls * x ^ 2 + 2 * Ls ^ 2 * x = 2 * Ls ^ 2 * x * (1 - x / Ls + x ^ 2 / (6 * Ls ^ 2)) := by
  field_simp
  ring

/-- For positive ss other than 1, 2 and 3, the expression [1/(ss − 3) − 3/(ss − 2) + 3/(ss − 1) − 1/ss]/3, which multiplies 2^ss·Ls^ss in the moment integral Z(ss), equals 2/[ss(ss − 1)(ss − 2)(ss − 3)]. -/
theorem moment_integral_partial_fractions_combine (ss : ℝ) (hss : 0 < ss) (hne : ss - 3 ≠ 0) (hne1 : ss - 2 ≠ 0) (hne2 : ss - 1 ≠ 0)
    (hne3 : ss * (ss - 1) * (ss - 2) * (ss - 3) ≠ 0) :
    (1 / (ss - 3) - 3 / (ss - 2) + 3 / (ss - 1) - 1 / ss) / 3 = 2 / (ss * (ss - 1) * (ss - 2) * (ss - 3)) := by
  field_simp
  ring

end AlgebraicStepsInTheDavisWire
